import Mathlib

/-!
# Wall memory in cyclic SF₆ etching of silicon with O₂ plasma cleans

Silicon wafers are etched in SF₆ plasma, each etch followed by an O₂ plasma clean. Reactor wall sites carry fluorine or oxygen. Ions open every site at a constant frequency, 1/stau in the etch; opened sites refill at once, with fluorine at probability sqe in the etch and sqc in the clean. sx is the fluorine-covered fraction at the start of the etch, st the time since then. sA and sB are the factors by which a full etch and a full clean multiply the coverage's deviation from sqe and sqc.

For the etched depth, sqe = 1 and the etch rate is proportional to 1/(1 + sg·w), with w the current oxygen-covered fraction, sw its value at the start of the etch, and sg a constant. The depth's dependence on sw is then carried by −log((1 + sg·sw)/(1 + sA·sg·sw)), times a constant factor.
-/

open Real

namespace WallMemoryInCyclicSfEtching

/-- The time derivative of the exponential fluorine coverage during the etch equals sqe minus the coverage, divided by stau. -/
theorem deriv_etch_coverage_eq_relaxation_rate (sx sqe st stau : ℝ) (hsx : 0 < sx) (hsqe : 0 < sqe) (hst : 0 < st) (hstau : 0 < stau) :
    deriv (fun st ↦ sqe + (sx - sqe) * exp ((-st) / stau)) st = (sqe - (sqe + (sx - sqe) * exp ((-st) / stau))) / stau := by
  have hder : HasDerivAt (fun st ↦ sqe + (sx - sqe) * exp ((-st) / stau)) _ st :=
    (((hasDerivAt_id' _).fun_neg.div_const stau).exp.const_mul (sx - sqe)).const_add sqe
  rw [hder.deriv]
  ring

/-- One etch followed by one clean multiplies the deviation of the fluorine coverage from its cycle-to-cycle repeating value by sA·sB. -/
theorem cycle_multiplies_coverage_deviation (sx sqe sqc sA sB : ℝ) (hsx : 0 < sx) (hsqe : 0 < sqe) (hsqc : 0 < sqc) (hsA : 0 < sA)
    (hsB : 0 < sB) (hne : 1 - sA * sB ≠ 0) :
    sqc + (sqe + (sx - sqe) * sA - sqc) * sB - (sqc * (1 - sB) + sB * sqe * (1 - sA)) / (1 - sA * sB) = sA * sB * (sx - (sqc * (1 - sB) + sB * sqe * (1 - sA)) / (1 - sA * sB)) := by
  field_simp
  ring

/-- The clean's target coverage sqc minus the repeating coverage equals −sB·(1 − sA)·(sqe − sqc)/(1 − sA·sB). -/
theorem clean_limit_sub_repeating_coverage (sqe sqc sA sB : ℝ) (hsqe : 0 < sqe) (hsqc : 0 < sqc) (hsA : 0 < sA) (hsB : 0 < sB)
    (hne : 1 - sA * sB ≠ 0) :
    sqc - (sqc * (1 - sB) + sB * sqe * (1 - sA)) / (1 - sA * sB) = (-sB) * (1 - sA) * (sqe - sqc) / (1 - sA * sB) := by
  grind

/-- The derivative of the logarithmic depth term with respect to the initial oxygen-covered fraction sw is −sg·(1 − sA)/((1 + sg·sw)·(1 + sA·sg·sw)). -/
theorem deriv_depth_term_wrt_initial_oxygen_coverage (sA sg sw : ℝ) (hsA : 0 < sA) (hsg : 0 < sg) (hsw : 0 < sw) :
    deriv (fun sw ↦ -log ((1 + sg * sw) / (1 + sA * sg * sw))) sw = (-sg) * (1 - sA) / ((1 + sg * sw) * (1 + sA * sg * sw)) := by
  have hder : HasDerivAt (fun sw ↦ -log ((1 + sg * sw) / (1 + sA * sg * sw))) _ sw :=
    (((((hasDerivAt_id' _).const_mul sg).const_add 1).fun_div (((hasDerivAt_id' _).const_mul (sA * sg)).const_add 1) (by positivity)).log (by positivity)).fun_neg
  rw [hder.deriv]
  field_simp
  ring

end WallMemoryInCyclicSfEtching
